import Mathlib

/-!
# Radial crack beside a hot cylindrical via

A long cylindrical via of radius a expands more on heating than the unbounded matrix bonded to it. Both are linear elastic with the same Young's modulus y0, shear modulus g0 and Poisson's ratio v. Strains are measured from the freely expanded matrix, in plane strain. The misfit strain e0 is the free thermal strain of the via minus that of the matrix. Before cracking, p0 is the contact pressure and s0 the equally large hoop tension in the matrix at the interface; x is the distance from the via axis.

A radial crack with traction-free faces runs from the interface, where its inner tip is held, to the distance b from the axis. Its length is l = b − a. A point ahead of the outer tip lies at distance w from that tip and X from the axis. There the crack's stress function contains the term √(w(l + w))/X, up to a constant factor.
-/

open Real

namespace RadialCrackBesideAHotCylindrical

/-- With the contact pressure p0 = y0 e0/(2(1 − v)), the hoop strains of the via and the matrix agree at the interface. -/
theorem contact_pressure_satisfies_displacement_continuity (e0 y0 v p0 : ℝ) (he0 : 0 < e0) (hy0 : 0 < y0) (hv : 0 < v) (hne : 2 * (1 - v) ≠ 0)
    (ep0 : p0 = y0 * e0 / (2 * (1 - v))) :
    (1 + v) * e0 - (1 + v) * (1 - 2 * v) * p0 / y0 = (1 + v) * p0 / y0 := by
  subst ep0
  grind

/-- The radial stress −s0 a²/x² and the hoop stress s0 a²/x² in the matrix satisfy the radial equilibrium equation. -/
theorem matrix_stress_satisfies_radial_equilibrium (a x s0 : ℝ) (ha : 0 < a) (hx : 0 < x) (hs0 : 0 < s0) :
    deriv (fun x ↦ (-s0) * a ^ 2 / x ^ 2) x - 2 * s0 * a ^ 2 / x ^ 3 = 0 := by
  have hder : HasDerivAt (fun x ↦ (-s0) * a ^ 2 / x ^ 2) _ x :=
    (hasDerivAt_const _ ((-s0) * a ^ 2)).fun_div ((hasDerivAt_id' _).fun_pow 2) (by positivity)
  rw [hder.deriv]
  field_simp
  ring

/-- Ahead of the outer tip, the derivative of √(w(l + w))/(a + l + w) with respect to w is ((2a + l)X − 2a(a + l))/(2X²√(w(l + w))), where X = a + l + w. -/
theorem deriv_stress_function_term_ahead_of_outer_tip (a w l X : ℝ) (ha : 0 < a) (hw : 0 < w) (hl : 0 < l) (eX : X = a + l + w) :
    deriv (fun w ↦ √(w * (l + w)) / (a + l + w)) w = ((2 * a + l) * X - 2 * a * (a + l)) / (2 * X ^ 2 * √(w * (l + w))) := by
  subst eX
  have hder : HasDerivAt (fun w ↦ √(w * (l + w)) / (a + l + w)) _ w :=
    (((hasDerivAt_id' _).fun_mul ((hasDerivAt_id' _).const_add l)).sqrt (by positivity)).fun_div ((hasDerivAt_id' _).const_add (a + l)) (by positivity)
  rw [hder.deriv]
  field_simp
  rw [Real.sq_sqrt (by positivity)]
  ring

/-- The derivative of the released energy per unit depth, π(1 − v)s0²a⁴(1/a − 1/b)²/(8 g0), with respect to the outer tip position b equals (1 − v)/(2 g0) times the squared stress intensity factor s0² π(b − a)/2 · (a/b)³. -/
theorem energy_release_rate_eq_irwin_expression (a b s0 g0 v : ℝ) (ha : 0 < a) (hb : 0 < b) (hs0 : 0 < s0) (hg0 : 0 < g0) (hv : 0 < v) :
    deriv (fun b ↦ π * (1 - v) * s0 ^ 2 * a ^ 4 * (1 / a - 1 / b) ^ 2 / (8 * g0)) b = (1 - v) / (2 * g0) * s0 ^ 2 * π * (b - a) / 2 * (a / b) ^ 3 := by
  have hder : HasDerivAt (fun b ↦ π * (1 - v) * s0 ^ 2 * a ^ 4 * (1 / a - 1 / b) ^ 2 / (8 * g0)) _ b :=
    (((((hasDerivAt_const _ 1).fun_div (hasDerivAt_id' _) (by positivity)).const_sub (1 / a)).fun_pow 2).const_mul (π * (1 - v) * s0 ^ 2 * a ^ 4)).div_const (8 * g0)
  rw [hder.deriv]
  grind

end RadialCrackBesideAHotCylindrical
